import Mathlib

/-!
# Steady balances of the Berg model for chromium sputtering in nitrogen

Argon ions sputter a chromium target in nitrogen, with jf ions per target area and time. Target (area At) and collecting surface (area Ac) have CrN fractions thT and thC. An ion removes Ym Cr atoms from metal or Yc CrN units from compound; all of this lands uniformly on the collecting surface, CrN as intact units.

On each surface, flux N₂ molecules arrive per area and time. Metal binds them with probability alt on the target and alc on the collecting surface; compound binds none. Each bound molecule forms two CrN units. The pump removes the gas volume Spump per time, and w is flux divided by the N₂ number density. Qraw is the N₂ supply in molecules per time.

The dimensionless quantities are X = 2·alt·flux/(jf·Yc), bX = alc·Ac/(alt·At) and rX = Ym/Yc.
-/

open Real

namespace SteadyBalancesOfTheBergModel

/-- With the compound fraction thT = X/(1 + X), nitrogen forms CrN on the target at the same rate as ions remove it. -/
theorem target_compound_fraction_satisfies_balance (flux jf Yc alt X thT : ℝ) (hflux : 0 < flux) (hjf : 0 < jf) (hYc : 0 < Yc)
    (halt : 0 < alt) (eX : X = 2 * alt * flux / (jf * Yc)) (ethT : thT = X / (1 + X)) :
    2 * alt * flux * (1 - thT) = jf * Yc * thT := by
  subst ethT eX
  field_simp
  ring

/-- With the stated compound fractions thT and thC, the collecting surface gains compound, through nitrogen uptake and CrN landing on metal, at the same rate as it loses compound to Cr landing on it. -/
theorem collecting_compound_fraction_satisfies_balance (flux jf Ym Yc alt alc At Ac X bX rX thC thT : ℝ) (hflux : 0 < flux) (hjf : 0 < jf)
    (hYm : 0 < Ym) (hYc : 0 < Yc) (halt : 0 < alt) (halc : 0 < alc) (hAt : 0 < At)
    (hAc : 0 < Ac) (eX : X = 2 * alt * flux / (jf * Yc)) (ebX : bX = alc * Ac / (alt * At))
    (erX : rX = Ym / Yc) (ethC : thC = 1 - rX / (rX + (1 + bX) * X + bX * X ^ 2))
    (ethT : thT = X / (1 + X)) :
    2 * alc * flux * (1 - thC) + jf * Yc * thT * At / Ac * (1 - thC) = jf * Ym * (1 - thT) * At / Ac * thC := by
  subst ethT ethC erX ebX eX
  field_simp
  ring

end SteadyBalancesOfTheBergModel
